import Mathlib

/-!
# Phonon drag: drifting phonons and uniform scattering

In a semiconductor, electrons exchange momentum with long-wave (coupled) phonons only. All phonons have speed vs.

A coupled phonon has momentum qs; th is k_B·T, gr its gradient along x. Momentum loss times are tpes to electrons, trs to everything else, tps in total. Electrons drift along x at ud, coupled phonons at wd. fed is minus the energy derivative of the Bose distribution; dn is the deviation from this distribution, divided by the cosine of the phonon's angle to x.

Electrons carry no heat themselves. Coupled and uncoupled phonons have momentum loss rates y0 and z0, and Yx and Zx after xr is added to both. cc is the uncoupled-to-coupled heat capacity ratio, gg is tpes divided by the share of electron momentum loss going to coupled phonons. The inverse thermoelectric figure of merit is (gg·Yx − 1)(1 + cc·Yx/Zx).
-/

open Real

namespace PhononDragDriftingPhononsAndUniform

/-- The first-order deviation of a Bose distribution drifting at wd satisfies the steady linearised Boltzmann equation for coupled phonons in a temperature gradient, with momentum losses to drifting electrons and to everything else. -/
theorem drifting_bose_deviation_solves_boltzmann_equation (vs qs th trs tpes ud gr fed tps wd dn : ℝ) (hvs : 0 < vs) (hqs : 0 < qs) (hth : 0 < th)
    (htrs : 0 < trs) (htpes : 0 < tpes) (hud : 0 < ud) (hgr : 0 < gr)
    (hne : exp (vs * qs / th) - 1 ≠ 0)
    (efed : fed = (-deriv (fun qs ↦ 1 / (exp (vs * qs / th) - 1)) qs) / vs)
    (etps : tps = 1 / (1 / trs + 1 / tpes))
    (ewd : wd = tps * ud / tpes - vs ^ 2 * tps * gr / th) (edn : dn = qs * wd * fed) :
    vs * deriv (fun th ↦ 1 / (exp (vs * qs / th) - 1)) th * gr = (-dn) / trs - (dn - qs * ud * fed) / tpes := by
  subst edn ewd etps efed
  have hder1 : HasDerivAt (fun th ↦ 1 / (exp (vs * qs / th) - 1)) _ th :=
    (hasDerivAt_const _ 1).fun_div (((hasDerivAt_const _ (vs * qs)).fun_div (hasDerivAt_id' _) (by positivity)).exp.sub_const 1) hne
  have hder2 : HasDerivAt (fun qs ↦ 1 / (exp (vs * qs / th) - 1)) _ qs :=
    (hasDerivAt_const _ 1).fun_div ((((hasDerivAt_id' _).const_mul vs).div_const th).exp.sub_const 1) hne
  rw [hder1.deriv, hder2.deriv]
  field_simp
  ring

/-- The derivative of the inverse figure of merit with respect to the loss rate xr added to all phonons is gg·(1 + cc·Yx/Zx) plus a term proportional to the rate difference Zx − Yx. -/
theorem deriv_inverse_figure_of_merit_with_rate_difference (gg y0 z0 cc xr Yx Zx : ℝ) (hgg : 0 < gg) (hy0 : 0 < y0) (hz0 : 0 < z0) (hcc : 0 < cc)
    (hxr : 0 < xr) (eYx : Yx = y0 + xr) (eZx : Zx = z0 + xr) :
    deriv (fun xr ↦ (gg * (y0 + xr) - 1) * (1 + cc * (y0 + xr) / (z0 + xr))) xr = gg * (1 + cc * Yx / Zx) + cc * (gg * Yx - 1) * (Zx - Yx) / Zx ^ 2 := by
  subst eZx eYx
  have hder : HasDerivAt (fun xr ↦ (gg * (y0 + xr) - 1) * (1 + cc * (y0 + xr) / (z0 + xr))) _ xr :=
    ((((hasDerivAt_id' _).const_add y0).const_mul gg).sub_const 1).fun_mul (((((hasDerivAt_id' _).const_add y0).const_mul cc).fun_div ((hasDerivAt_id' _).const_add z0) (by positivity)).const_add 1)
  rw [hder.deriv]
  ring

/-- The derivative of the inverse figure of merit with respect to the loss rate xr added to all phonons is gg plus cc/Zx² times the bracket gg·Yx·(2·Zx − Yx) + Yx − Zx. -/
theorem deriv_inverse_figure_of_merit_with_gg_separated (gg y0 z0 cc xr Yx Zx : ℝ) (hgg : 0 < gg) (hy0 : 0 < y0) (hz0 : 0 < z0) (hcc : 0 < cc)
    (hxr : 0 < xr) (eYx : Yx = y0 + xr) (eZx : Zx = z0 + xr) :
    deriv (fun xr ↦ (gg * (y0 + xr) - 1) * (1 + cc * (y0 + xr) / (z0 + xr))) xr = gg + cc * (gg * Yx * (2 * Zx - Yx) + Yx - Zx) / Zx ^ 2 := by
  subst eZx eYx
  have hder : HasDerivAt (fun xr ↦ (gg * (y0 + xr) - 1) * (1 + cc * (y0 + xr) / (z0 + xr))) _ xr :=
    ((((hasDerivAt_id' _).const_add y0).const_mul gg).sub_const 1).fun_mul (((((hasDerivAt_id' _).const_add y0).const_mul cc).fun_div ((hasDerivAt_id' _).const_add z0) (by positivity)).const_add 1)
  rw [hder.deriv]
  field_simp
  ring

end PhononDragDriftingPhononsAndUniform
